import Mathlib

/-!
# Elastic expansion around an oversized solute atom

An oversized solute atom sits at the centre of a sphere of radius Rs, an isotropic, linear elastic medium with bulk modulus Ks and shear modulus Gg. At distance x from the centre, the radial displacement in an infinite medium is As/x², with As > 0. In the sphere with a free surface, the image displacement 4·Gg·As·x/(3·Ks·Rs³) is added to it.

The elastic factor 1 + 4·Gg/(3·Ks) is the ratio of the volume change of the whole sphere to the local one, 4π·As. Its value is also called gv, and nus is Poisson's ratio. For a cubic crystal with elastic constants q11, q12 and q44 (C₁₁, C₁₂ and C₄₄), the Voigt averages of the moduli turn the elastic factor into 1 + 4(q11 − q12 + 3·q44)/(5(q11 + 2·q12)).
-/

open Real

namespace ElasticExpansionAroundAnOversizedSolute

/-- The displacement As/x² gives the radial stress −4·Gg·As/x³. -/
theorem radial_stress_of_inverse_square_displacement (x As Ks Gg : ℝ) (hx : 0 < x) (hAs : 0 < As) (hKs : 0 < Ks) (hGg : 0 < Gg) :
    (Ks + 4 * Gg / 3) * deriv (fun x ↦ As / x ^ 2) x + 2 * (Ks - 2 * Gg / 3) * As / x ^ 3 = (-4) * Gg * As / x ^ 3 := by
  have hder : HasDerivAt (fun x ↦ As / x ^ 2) _ x :=
    (hasDerivAt_const _ As).fun_div ((hasDerivAt_id' _).fun_pow 2) (by positivity)
  rw [hder.deriv]
  field_simp
  ring

/-- With the image displacement added, the radial stress vanishes at the surface of the sphere. -/
theorem radial_stress_zero_at_free_surface (As Ks Gg Rs : ℝ) (hAs : 0 < As) (hKs : 0 < Ks) (hGg : 0 < Gg) (hRs : 0 < Rs) :
    (Ks + 4 * Gg / 3) * deriv (fun x ↦ As / x ^ 2 + 4 * Gg * As * x / (3 * Ks * Rs ^ 3)) Rs + 2 * (Ks - 2 * Gg / 3) * (As / Rs ^ 2 + 4 * Gg * As * Rs / (3 * Ks * Rs ^ 3)) / Rs = 0 := by
  have hder : HasDerivAt (fun x ↦ As / x ^ 2 + 4 * Gg * As * x / (3 * Ks * Rs ^ 3)) _ Rs :=
    ((hasDerivAt_const _ As).fun_div ((hasDerivAt_id' _).fun_pow 2) (by positivity)).fun_add (((hasDerivAt_id' _).const_mul (4 * Gg * As)).div_const (3 * Ks * Rs ^ 3))
  rw [hder.deriv]
  field_simp
  ring

/-- The surface area of the sphere times the total displacement there equals the local volume change 4π·As times the elastic factor. -/
theorem surface_volume_change_eq_local_mul_elastic_factor (As Ks Gg Rs : ℝ) (hAs : 0 < As) (hKs : 0 < Ks) (hGg : 0 < Gg) (hRs : 0 < Rs) :
    4 * π * Rs ^ 2 * (As / Rs ^ 2 + 4 * Gg * As * Rs / (3 * Ks * Rs ^ 3)) = 4 * π * As * (1 + 4 * Gg / (3 * Ks)) := by
  field_simp

/-- In terms of Poisson's ratio, the elastic factor is 3(1 − nus)/(1 + nus). -/
theorem elastic_factor_eq_poisson_ratio_form (Ks Gg nus : ℝ) (hKs : 0 < Ks) (hGg : 0 < Gg) (hne : 1 + nus ≠ 0)
    (enus : nus = (3 * Ks - 2 * Gg) / (2 * (3 * Ks + Gg))) :
    1 + 4 * Gg / (3 * Ks) = 3 * (1 - nus) / (1 + nus) := by
  subst enus
  grind

/-- The derivative of Poisson's ratio, written as (3 − gv)/(3 + gv), with respect to the elastic factor gv is −6/(3 + gv)². -/
theorem deriv_poisson_ratio_wrt_elastic_factor (gv : ℝ) (hgv : 0 < gv) :
    deriv (fun gv ↦ (3 - gv) / (3 + gv)) gv = (-6) / (3 + gv) ^ 2 := by
  have hder : HasDerivAt (fun gv ↦ (3 - gv) / (3 + gv)) _ gv :=
    ((hasDerivAt_id' _).const_sub 3).fun_div ((hasDerivAt_id' _).const_add 3) (by positivity)
  rw [hder.deriv]
  ring

/-- The derivative of the elastic factor in its Voigt form with respect to q11, at fixed q12 and q44, is 12(q12 − q44)/(5(q11 + 2·q12)²). -/
theorem deriv_voigt_elastic_factor_wrt_q11 (q11 q12 q44 : ℝ) (hq11 : 0 < q11) (hq12 : 0 < q12) (hq44 : 0 < q44) :
    deriv (fun q11 ↦ 1 + 4 * (q11 - q12 + 3 * q44) / (5 * (q11 + 2 * q12))) q11 = 12 * (q12 - q44) / (5 * (q11 + 2 * q12) ^ 2) := by
  have hder : HasDerivAt (fun q11 ↦ 1 + 4 * (q11 - q12 + 3 * q44) / (5 * (q11 + 2 * q12))) _ q11 :=
    (((((hasDerivAt_id' _).sub_const q12).add_const (3 * q44)).const_mul 4).fun_div (((hasDerivAt_id' _).add_const (2 * q12)).const_mul 5) (by positivity)).const_add 1
  rw [hder.deriv]
  field_simp
  ring

/-- The derivative of the elastic factor in its Voigt form with respect to q12, at fixed q11 and q44, is −12(q11 + 2·q44)/(5(q11 + 2·q12)²). -/
theorem deriv_voigt_elastic_factor_wrt_q12 (q11 q12 q44 : ℝ) (hq11 : 0 < q11) (hq12 : 0 < q12) (hq44 : 0 < q44) :
    deriv (fun q12 ↦ 1 + 4 * (q11 - q12 + 3 * q44) / (5 * (q11 + 2 * q12))) q12 = (-12) * (q11 + 2 * q44) / (5 * (q11 + 2 * q12) ^ 2) := by
  have hder : HasDerivAt (fun q12 ↦ 1 + 4 * (q11 - q12 + 3 * q44) / (5 * (q11 + 2 * q12))) _ q12 :=
    (((((hasDerivAt_id' _).const_sub q11).add_const (3 * q44)).const_mul 4).fun_div ((((hasDerivAt_id' _).const_mul 2).const_add q11).const_mul 5) (by positivity)).const_add 1
  rw [hder.deriv]
  field_simp
  ring

/-- The derivative of the elastic factor in its Voigt form with respect to q44, at fixed q11 and q12, is 12/(5(q11 + 2·q12)). -/
theorem deriv_voigt_elastic_factor_wrt_q44 (q11 q12 q44 : ℝ) (hq11 : 0 < q11) (hq12 : 0 < q12) (hq44 : 0 < q44) :
    deriv (fun q44 ↦ 1 + 4 * (q11 - q12 + 3 * q44) / (5 * (q11 + 2 * q12))) q44 = 12 / (5 * (q11 + 2 * q12)) := by
  have hder : HasDerivAt (fun q44 ↦ 1 + 4 * (q11 - q12 + 3 * q44) / (5 * (q11 + 2 * q12))) _ q44 :=
    (((((hasDerivAt_id' _).const_mul 3).const_add (q11 - q12)).const_mul 4).div_const (5 * (q11 + 2 * q12))).const_add 1
  rw [hder.deriv]
  ring

end ElasticExpansionAroundAnOversizedSolute
